import Mathlib

/-!
# Scattering rate and weak-light temperature at the centre of a magneto-optical trap

An atom with a J = 0 → J = 1 transition moves along the axis of a magneto-optical trap between two equal, weak, counter-propagating beams that scatter independently. Units have ħ = 1.

GG is the linewidth Γ, OO the Rabi frequency Ω, dd the detuning δ (negative for red), kk the wave number k, and bb the Zeeman shift per unit length β. The term kk * 0 + bb * 0 is the Doppler plus Zeeman shift kv + βz at v = z = 0. DA is Δ = 2δ/Γ, sA is the single-beam saturation parameter s = 2Ω²/Γ², and alA is the friction coefficient α = −4k²sΔ/(1 + Δ²)².

Taken as given are this α, the golden-rule scattering rate per beam R = 2π(Ω/2)²(Γ/2π)/(δ² + Γ²/4), the momentum diffusion coefficient D = (7/5)k²R from absorption and dipole emission recoils, and k_BT = D/α.
-/

open Real

namespace ScatteringRateAndWeakLightTemperature

/-- For an atom at rest at the trap centre, the golden-rule scattering rate of one beam equals (Γ/2)·s/(1 + Δ²). -/
theorem scattering_rate_at_centre_eq_saturation_form (dd kk bb GG OO DA sA : ℝ) (hkk : 0 < kk) (hbb : 0 < bb) (hGG : 0 < GG) (hOO : 0 < OO)
    (hne : (dd - (kk * 0 + bb * 0)) ^ 2 + GG ^ 2 / 4 ≠ 0) (hne1 : 1 + DA ^ 2 ≠ 0)
    (eDA : DA = 2 * dd / GG) (esA : sA = 2 * OO ^ 2 / GG ^ 2) :
    2 * π * (OO / 2) ^ 2 * (GG / (2 * π)) / ((dd - (kk * 0 + bb * 0)) ^ 2 + GG ^ 2 / 4) = GG / 2 * sA / (1 + DA ^ 2) := by
  subst esA eDA
  field_simp
  ring

/-- For nonzero detuning, the ratio D/α of the momentum diffusion coefficient at the trap centre to the weak-light friction coefficient equals 7Γ(1 + Δ²)/(40(−Δ)). This ratio, which is k_BT for red detuning, does not depend on the intensity. -/
theorem diffusion_over_friction_eq_weak_light_temperature (dd kk bb GG OO DA sA alA : ℝ) (hkk : 0 < kk) (hbb : 0 < bb) (hGG : 0 < GG)
    (hOO : 0 < OO) (hne : (1 + DA ^ 2) ^ 2 ≠ 0) (hne1 : alA ≠ 0)
    (hne2 : (dd - (kk * 0 + bb * 0)) ^ 2 + GG ^ 2 / 4 ≠ 0) (hne3 : 40 * (-DA) ≠ 0)
    (eDA : DA = 2 * dd / GG) (esA : sA = 2 * OO ^ 2 / GG ^ 2)
    (ealA : alA = (-4) * kk ^ 2 * sA * DA / (1 + DA ^ 2) ^ 2) :
    7 / 5 * kk ^ 2 * (2 * π * (OO / 2) ^ 2 * (GG / (2 * π)) / ((dd - (kk * 0 + bb * 0)) ^ 2 + GG ^ 2 / 4)) / alA = 7 * GG * (1 + DA ^ 2) / (40 * (-DA)) := by
  subst ealA esA eDA
  field_simp
  ring

end ScatteringRateAndWeakLightTemperature
